import Mathlib

/-!
# Extrapolating a power-law tail of DRAM retention times

Independent DRAM cells are tested with pause t₀. Failure counts are Poisson distributed; the expected number with retention time below τ is mu·(τ/t₀)^b, with slope b. A test finds kk failures at times tᵢ, and Sg = Σln(t₀/tᵢ). Up to a parameter-free term, the log-likelihood is −mu + kk·ln(mu) + kk·ln(b) − b·Sg. The fluctuations de and et are defined by kk = mu(1+de) and b·Sg = kk(1+et). The lever arm z is ln(mu/K), where K is the expected count at the target refresh interval. For prescribed K, the estimated interval t̂ satisfies ln(t̂/t₀) = −(z+ln(1+de))(1+et)/b.

A hotter test is assumed to divide all retention times by a known factor A. With y = b·ln(A), and mu and z keeping their unheated values, the first-order variance of the logarithm of the count extrapolated to a fixed target at the original temperature is (1+(z+y)²)·exp(−y)/mu.
-/

open Real

namespace ExtrapolatingAPowerLawTailOf

/-- The derivative of the log-likelihood with respect to the expected number of failures mu vanishes when mu equals the observed number kk. -/
theorem log_likelihood_stationary_in_expected_count (b kk Sg : ℝ) (hb : 0 < b) (hkk : 0 < kk) (hSg : 0 < Sg) :
    deriv (fun mu ↦ (-mu) + kk * log mu + kk * log b - b * Sg) kk = 0 := by
  have hder : HasDerivAt (fun mu ↦ (-mu) + kk * log mu + kk * log b - b * Sg) _ kk :=
    (((hasDerivAt_id' _).fun_neg.fun_add (((hasDerivAt_id' _).log (by positivity)).const_mul kk)).add_const (kk * log b)).sub_const (b * Sg)
  rw [hder.deriv]
  field_simp
  ring

/-- The derivative of the log-likelihood with respect to the slope b vanishes at b = kk/Sg. -/
theorem log_likelihood_stationary_in_slope (mu kk Sg : ℝ) (hmu : 0 < mu) (hkk : 0 < kk) (hSg : 0 < Sg) :
    deriv (fun b ↦ (-mu) + kk * log mu + kk * log b - b * Sg) (kk / Sg) = 0 := by
  have hder : HasDerivAt (fun b ↦ (-mu) + kk * log mu + kk * log b - b * Sg) _ (kk / Sg) :=
    ((((hasDerivAt_id' _).log (by positivity)).const_mul kk).const_add ((-mu) + kk * log mu)).fun_sub ((hasDerivAt_id' _).mul_const Sg)
  rw [hder.deriv]
  field_simp
  ring

/-- At de = et = 0, the squares of the partial derivatives of ln(t̂/t₀) with respect to the fluctuations de and et add up to (1 + z²)/b². -/
theorem log_refresh_interval_sum_of_squared_sensitivities (b z : ℝ) (hb : 0 < b) (hz : 0 < z) :
    (deriv (fun de ↦ (-(z + log (1 + de))) * (1 + 0) / b) 0) ^ 2 + (deriv (fun et ↦ (-(z + log (1 + 0))) * (1 + et) / b) 0) ^ 2 = (1 + z ^ 2) / b ^ 2 := by
  have hder1 : HasDerivAt (fun de ↦ (-(z + log (1 + de))) * (1 + 0) / b) _ 0 :=
    (((((hasDerivAt_id' _).const_add 1).log (by positivity)).const_add z).fun_neg.mul_const (1 + 0)).div_const b
  have hder2 : HasDerivAt (fun et ↦ (-(z + log (1 + 0))) * (1 + et) / b) _ 0 :=
    (((hasDerivAt_id' _).const_add 1).const_mul (-(z + log (1 + 0)))).div_const b
  rw [hder1.deriv, hder2.deriv]
  simp
  ring

/-- For a hotter test with known factor A, the first-order variance of the logarithm of the extrapolated count has the derivative −(z + y − 1)²·exp(−y)/mu with respect to y. -/
theorem derivative_of_log_count_variance_with_heating (mu z y : ℝ) (hmu : 0 < mu) (hz : 0 < z) :
    deriv (fun y ↦ (1 + (z + y) ^ 2) * exp (-y) / mu) y = (-(z + y - 1) ^ 2) * exp (-y) / mu := by
  have hder : HasDerivAt (fun y ↦ (1 + (z + y) ^ 2) * exp (-y) / mu) _ y :=
    (((((hasDerivAt_id' _).const_add z).fun_pow 2).const_add 1).fun_mul (hasDerivAt_id' _).fun_neg.exp).div_const mu
  rw [hder.deriv]
  ring

end ExtrapolatingAPowerLawTailOf
